import Mathlib

/-!
# Algebra for the magnetic hyperfine constant of a non-s electron

One electron with orbital angular momentum l ≥ 1, written L in the theorems, moves outside closed shells around a point-dipole nucleus. The following formulas are premises.

Nonrelativistically, with the spin-dipolar term multiplied by a spurious factor lam (correctly 1), level j has the hyperfine constant A_j = a[l(l+1) + (1−lam) l·s]/[j(j+1)], where s is the spin and a is common to both levels. For p₁/₂, l·s = −1 and j(j+1) = 3/4; for p₃/₂ they are 1/2 and 15/4.

In a Dirac model (point charge Ze, zero binding energy, large-distance amplitude fixed by the nonrelativistic limit), the correct A_j is multiplied by R_j = κ(2κ−1)(2l+1)/[γ(4γ²−1)]. Here κ is the Dirac quantum number, γ = √(κ²−(Zα)²) > 1/2, and α is the fine-structure constant.
-/

open Real

namespace AlgebraForTheMagneticHyperfineConstant

/-- If the spin-dipolar term is multiplied by a positive factor lam ≠ 5, the ratio A(p₁/₂)/A(p₃/₂) simplifies to 10(1 + lam)/(5 − lam). -/
theorem p_hyperfine_ratio_with_scaled_dipolar_term (lam : ℝ) (hlam : 0 < lam) (hne : (2 + (1 - lam) / 2) / (15 / 4) ≠ 0)
    (hne1 : 5 - lam ≠ 0) :
    (2 - (1 - lam)) / (3 / 4) / ((2 + (1 - lam) / 2) / (15 / 4)) = 10 * (1 + lam) / (5 - lam) := by
  grind

/-- For j = L − 1/2, where κ = L, the numerator κ(2κ − 1)(2L + 1) of the relativistic factor equals L(4L² − 1), which is |κ|(4κ² − 1). -/
theorem relativistic_factor_numerator_j_eq_l_minus_half (L : ℝ) (hL : 0 < L) :
    L * (2 * L - 1) * (2 * L + 1) = L * (4 * L ^ 2 - 1) := by
  ring

/-- For j = L + 1/2, where κ = −(L + 1), the numerator κ(2κ − 1)(2L + 1) of the relativistic factor equals (L + 1)(4(L + 1)² − 1), which is |κ|(4κ² − 1). -/
theorem relativistic_factor_numerator_j_eq_l_plus_half (L : ℝ) (hL : 0 < L) :
    (-(L + 1)) * ((-2) * (L + 1) - 1) * (2 * L + 1) = (L + 1) * (4 * (L + 1) ^ 2 - 1) := by
  ring

end AlgebraForTheMagneticHyperfineConstant
